import Mathlib

/-!
# Loss of growth per cycle by second-order dehydroxylation in TiO₂ atomic layer deposition

In TiO₂ atomic layer deposition from TiCl₄ and water, surface hydroxyls recombine pairwise during the purge after the water pulse: dc/dt = −kc², with initial density c0. After purge time t their density is cc. A fast, sterically unhindered TiCl₄ pulse consumes all survivors, n per titanium atom, giving the uptake per area Nt = cc/n; loss is its shortfall from c0/n. With rh titanium atoms per film volume, growth per cycle is gg = Nt/rh (ga, gb at purge times ta, tb). lam is a scale factor. Above hydroxyl density cs, chlorine crowding would limit the uptake; tst is the time (1/cs − 1/c0)/k. Both v and xT denote k·c0·t. With Arrhenius k, xT = Ap·exp(−Eb/Th), where Th is absolute temperature, Eb the activation energy divided by Boltzmann's constant, and Ap is c0·t times k's prefactor. Ap, Eb, c0, n and rh are temperature-independent.
-/

open Real

namespace LossOfGrowthPerCycleBy

/-- The hydroxyl density cc = c0/(1 + k·c0·t) has time derivative −k·cc² at every positive purge time. -/
theorem hydroxyl_density_satisfies_second_order_rate_law (k c0 t cc : ℝ) (hk : 0 < k) (hc0 : 0 < c0) (ht : 0 < t)
    (ecc : cc = c0 / (1 + k * c0 * t)) :
    deriv (fun t ↦ c0 / (1 + k * c0 * t)) t = (-k) * cc ^ 2 := by
  subst ecc
  have hder : HasDerivAt (fun t ↦ c0 / (1 + k * c0 * t)) _ t :=
    (hasDerivAt_const _ c0).fun_div (((hasDerivAt_id' _).const_mul (k * c0)).const_add 1) (by positivity)
  rw [hder.deriv]
  field_simp
  ring

/-- At t = 0 the hydroxyl density c0/(1 + k·c0·t) equals c0. -/
theorem hydroxyl_density_starts_at_c0 (k c0 : ℝ) (hk : 0 < k) (hc0 : 0 < c0) (hne : 1 + k * c0 * 0 ≠ 0) :
    c0 / (1 + k * c0 * 0) = c0 := by
  ring

/-- After a purge of duration t, the titanium uptake falls short of its zero-purge value c0/n by (c0/n)·k·c0·t/(1 + k·c0·t). -/
theorem uptake_loss_closed_form (k c0 t n cc Nt loss : ℝ) (hk : 0 < k) (hc0 : 0 < c0) (ht : 0 < t) (hn : 0 < n)
    (ecc : cc = c0 / (1 + k * c0 * t)) (eNt : Nt = cc / n)
    (eloss : loss = c0 / n * k * c0 * t / (1 + k * c0 * t)) :
    c0 / n - Nt = loss := by
  subst eloss eNt ecc
  field_simp
  ring

/-- The fractional loss v/(1 + v) has derivative 1/(1 + v)² with respect to the reduced purge time v, for v > 0. -/
theorem fractional_loss_slope (v : ℝ) (hv : 0 < v) :
    deriv (fun v ↦ v / (1 + v)) v = 1 / (1 + v) ^ 2 := by
  have hder : HasDerivAt (fun v ↦ v / (1 + v)) _ v :=
    (hasDerivAt_id' _).fun_div ((hasDerivAt_id' _).const_add 1) (by positivity)
  rw [hder.deriv]
  ring

/-- The loss of uptake equals the linear estimate k·c0²·t/n divided by 1 + k·c0·t. -/
theorem loss_eq_linear_estimate_div_factor (k c0 t n loss : ℝ) (hk : 0 < k) (hc0 : 0 < c0) (ht : 0 < t) (hn : 0 < n)
    (eloss : loss = c0 / n * k * c0 * t / (1 + k * c0 * t)) :
    loss = k * c0 ^ 2 * t / n / (1 + k * c0 * t) := by
  subst eloss
  ring

/-- The titanium uptake equals 1/(n·k·t) times the fractional loss k·c0·t/(1 + k·c0·t). -/
theorem uptake_eq_long_purge_form_mul_fractional_loss (k c0 t n cc Nt : ℝ) (hk : 0 < k) (hc0 : 0 < c0) (ht : 0 < t) (hn : 0 < n)
    (ecc : cc = c0 / (1 + k * c0 * t)) (eNt : Nt = cc / n) :
    Nt = 1 / (n * k * t) * k * c0 * t / (1 + k * c0 * t) := by
  subst eNt ecc
  field_simp

/-- The reciprocal of the growth per cycle is a straight line in the purge time, with intercept n·rh/c0 and slope n·rh·k. -/
theorem reciprocal_growth_linear_in_purge_time (k c0 t n rh cc Nt gg : ℝ) (hk : 0 < k) (hc0 : 0 < c0) (ht : 0 < t) (hn : 0 < n)
    (hrh : 0 < rh) (ecc : cc = c0 / (1 + k * c0 * t)) (eNt : Nt = cc / n)
    (egg : gg = Nt / rh) :
    1 / gg = n * rh / c0 + n * rh * k * t := by
  subst egg eNt ecc
  field_simp

/-- For the growths per cycle ga and gb at purge times ta and tb, the difference gb·tb − ga·ta equals ga − gb times the time constant 1/(k·c0). -/
theorem two_purge_times_relation_for_time_constant (k c0 n ta tb rh ga gb : ℝ) (hk : 0 < k) (hc0 : 0 < c0) (hn : 0 < n) (hta : 0 < ta)
    (htb : 0 < tb) (hrh : 0 < rh) (ega : ga = c0 / (1 + k * c0 * ta) / n / rh)
    (egb : gb = c0 / (1 + k * c0 * tb) / n / rh) :
    gb * tb - ga * ta = (ga - gb) / (k * c0) := by
  subst egb ega
  field_simp
  ring

/-- Replacing n, c0 and k by lam·n, lam·c0 and k/lam, with lam > 0, leaves the growth per cycle unchanged. -/
theorem growth_invariant_under_parameter_rescaling (k c0 t n lam rh cc Nt gg : ℝ) (hk : 0 < k) (hc0 : 0 < c0) (ht : 0 < t) (hn : 0 < n)
    (hlam : 0 < lam) (hrh : 0 < rh) (ecc : cc = c0 / (1 + k * c0 * t)) (eNt : Nt = cc / n)
    (egg : gg = Nt / rh) :
    lam * c0 / (lam * n * rh * (1 + k / lam * lam * c0 * t)) = gg := by
  subst egg eNt ecc
  field_simp

/-- At the time tst = (1/cs − 1/c0)/k, the hydroxyl density c0/(1 + k·c0·tst) equals the steric threshold cs. -/
theorem hydroxyl_density_equals_steric_threshold_at_tst (k c0 cs tst : ℝ) (hk : 0 < k) (hc0 : 0 < c0) (hcs : 0 < cs) (hne : 1 + k * c0 * tst ≠ 0)
    (etst : tst = (1 / cs - 1 / c0) / k) :
    c0 / (1 + k * c0 * tst) = cs := by
  subst etst
  grind

/-- At fixed purge time, the logarithm of 1/(1 + xT), the growth per cycle relative to its zero-purge value, has derivative −(xT/(1 + xT))·Eb/Th² with respect to the temperature Th. -/
theorem temperature_derivative_of_log_relative_growth (Ap Eb Th xT : ℝ) (hAp : 0 < Ap) (hEb : 0 < Eb) (hTh : 0 < Th)
    (exT : xT = Ap * exp ((-Eb) / Th)) :
    deriv (fun Th ↦ log (1 / (1 + Ap * exp ((-Eb) / Th)))) Th = (-xT) / (1 + xT) * Eb / Th ^ 2 := by
  subst exT
  have hder : HasDerivAt (fun Th ↦ log (1 / (1 + Ap * exp ((-Eb) / Th)))) _ Th :=
    ((hasDerivAt_const _ 1).fun_div ((((hasDerivAt_const _ (-Eb)).fun_div (hasDerivAt_id' _) (by positivity)).exp.const_mul Ap).const_add 1) (by positivity)).log (by positivity)
  rw [hder.deriv]
  field_simp
  ring

end LossOfGrowthPerCycleBy
